import Mathlib

/-!
# Adatom density and the flux exponent of step flow on SrTiO₃(001) terraces

Adatoms land on a SrTiO₃(001) terrace between two steps that absorb every adatom reaching them; there is no desorption. The terrace width l is in lattice constants, the flux f in monolayers per second, and densities are per surface cell. d is the hop rate to one given neighbour cell, and t is the time since the terrace was empty. A one-site model keeps only the mid-terrace density n, with loss rate 4d/l² to each step.

k is the number of adatoms in a critical nucleus, which becomes stable by gaining one more. Critical nuclei are taken to be in equilibrium with the adatoms, and the capture number is constant. The critical width, at which one nucleus forms per area l² and monolayer, then varies as f^(−q) at fixed temperature, with q = k/(2(k + 2)).
-/

open Real

namespace AdatomDensityAndTheFluxExponent

/-- The density n(t) = (f l²/(8d)) (1 − exp(−8dt/l²)) satisfies the one-site balance dn/dt = f − (8d/l²) n. -/
theorem one_site_density_satisfies_rate_equation (l d f t : ℝ) (hl : 0 < l) (hd : 0 < d) (hf : 0 < f) (ht : 0 < t) :
    deriv (fun t ↦ f * l ^ 2 / (8 * d) * (1 - exp ((-8) * d * t / l ^ 2))) t = f - 8 * d / l ^ 2 * (f * l ^ 2 / (8 * d) * (1 - exp ((-8) * d * t / l ^ 2))) := by
  have hder : HasDerivAt (fun t ↦ f * l ^ 2 / (8 * d) * (1 - exp ((-8) * d * t / l ^ 2))) _ t :=
    ((((hasDerivAt_id' _).const_mul ((-8) * d)).div_const (l ^ 2)).exp.const_sub 1).const_mul (f * l ^ 2 / (8 * d))
  rw [hder.deriv]
  field_simp
  ring

/-- At mid-terrace, x = l/2, the parabolic density profile f x (l − x)/(2d) has the value f l²/(8d), the steady density of the one-site model. -/
theorem mid_terrace_density_eq_one_site_steady_density (l d f : ℝ) (hl : 0 < l) (hd : 0 < d) (hf : 0 < f) :
    f * (l / 2) * (l - l / 2) / (2 * d) = f * l ^ 2 / (8 * d) := by
  ring

/-- For the flux exponent q = k/(2(k + 2)), the expression 4q/(1 − 2q) gives back the critical nucleus size k. -/
theorem critical_nucleus_size_from_flux_exponent (k : ℝ) (hk : 0 < k) (hne : 1 - 2 * (k / (2 * (k + 2))) ≠ 0) :
    4 * (k / (2 * (k + 2))) / (1 - 2 * (k / (2 * (k + 2)))) = k := by
  field_simp
  ring

end AdatomDensityAndTheFluxExponent
